import Mathlib

/-!
# Two-pole fit of a two-segment RC line: partial fractions and discriminant

An open-ended RC line of two segments, with total resistances R₁, R₂ and capacitances C₁, C₂, is driven at segment 1 by an ideal voltage source. Assume R₁C₁ = R₂C₂ = τ. The far-end transfer function is fitted through third order in the Laplace variable s by (1 + a₁s)/(1 + b₁s + b₂s²).

In the first theorem, the denominator is taken to factor as (1 + s·Ta)(1 + s·Tb) with distinct positive time constants Ta and Tb; aa is the numerator coefficient a₁, sign included, and wg is the weight of the mode with time constant Ta.

In the second, k is the ratio R₁/R₂ = C₂/C₁, and b1 = b₁/τ and b2 = b₂/τ² are the dimensionless denominator coefficients. Their values from moment matching, b1 = k + 13/15 and b2 = (1 + k)/5, are taken as premises.
-/

open Real

namespace TwoPoleFitOfATwo

/-- For real s > 0 and distinct positive time constants Ta and Tb, the two-pole function (1 + aa·s)/((1 + s·Ta)(1 + s·Tb)) is the sum of the one-pole terms 1/(1 + s·Ta) and 1/(1 + s·Tb) with weights wg = (Ta − aa)/(Ta − Tb) and 1 − wg, respectively. -/
theorem two_pole_fit_partial_fractions (s Ta Tb aa wg : ℝ) (hs : 0 < s) (hTa : 0 < Ta) (hTb : 0 < Tb) (hne : Ta - Tb ≠ 0)
    (ewg : wg = (Ta - aa) / (Ta - Tb)) :
    wg / (1 + s * Ta) + (1 - wg) / (1 + s * Tb) = (1 + aa * s) / ((1 + s * Ta) * (1 + s * Tb)) := by
  subst ewg
  field_simp
  ring

/-- For a resistance ratio k > 0 and the fitted coefficients b1 = k + 13/15 and b2 = (1 + k)/5, the discriminant b1² − 4·b2 of the denominator, in units of τ², equals (k + 7/15)² − 4/15. -/
theorem discriminant_of_fitted_denominator (k b1 b2 : ℝ) (hk : 0 < k) (eb1 : b1 = k + 13 / 15) (eb2 : b2 = (1 + k) / 5) :
    b1 ^ 2 - 4 * b2 = (k + 7 / 15) ^ 2 - 4 / 15 := by
  subst eb2 eb1
  ring

end TwoPoleFitOfATwo
